import Mathlib

/-!
# Linearised phase dynamics of pumped coupled oscillators near binary states

Coupled oscillators of fixed amplitude are pumped at twice their common free frequency. The premise is the noiseless phase model φᵢ' = −kap Σⱼ Jᵢⱼ sin(φᵢ − φⱼ) − sig sin(2φᵢ), with phases in the frame rotating at half the pump frequency. Here kap is the coupling rate and sig the pump strength, also a rate. In a binary state every phase is 0 or π.

The first two theorems concern oscillator 1 of three, near the state (0, π, 0). p1 and p2 are the phases of oscillators 1 and 2, and J12 and J13 are the dimensionless couplings of oscillator 1 to oscillators 2 and 3.

The third concerns a ring of eight with nearest-neighbour coupling −1, in a state with two alternating domains of four. x is the phase deviation of oscillator 1, which sits at a domain boundary. Its neighbours have phases π + (√2 − 1)x within the domain and −x across the boundary.
-/

open Real

namespace LinearisedPhaseDynamicsOfPumpedCoupled

/-- In the binary state (0, π, 0), the derivative of oscillator 1's phase velocity with respect to its own phase p1 is −kap (J13 − J12) − 2 sig. -/
theorem deriv_phase_velocity_wrt_own_phase (J12 J13 kap sig : ℝ) :
    deriv (fun p1 ↦ (-kap) * (J12 * sin (p1 - π) + J13 * sin (p1 - 0)) - sig * sin (2 * p1)) 0 = (-kap) * ((-J12) + J13) - 2 * sig := by
  have hder : HasDerivAt (fun p1 ↦ (-kap) * (J12 * sin (p1 - π) + J13 * sin (p1 - 0)) - sig * sin (2 * p1)) _ 0 :=
    (((((hasDerivAt_id' _).sub_const π).sin.const_mul J12).fun_add (((hasDerivAt_id' _).sub_const 0).sin.const_mul J13)).const_mul (-kap)).fun_sub (((hasDerivAt_id' _).const_mul 2).sin.const_mul sig)
  rw [hder.deriv]
  simp
  ring

/-- In the binary state (0, π, 0), the derivative of oscillator 1's phase velocity with respect to the phase p2 of oscillator 2 is −kap J12. -/
theorem deriv_phase_velocity_wrt_neighbour_phase (J12 J13 kap sig : ℝ) :
    deriv (fun p2 ↦ (-kap) * (J12 * sin (0 - p2) + J13 * sin (0 - 0)) - sig * sin (2 * 0)) π = (-kap) * J12 := by
  have hder : HasDerivAt (fun p2 ↦ (-kap) * (J12 * sin (0 - p2) + J13 * sin (0 - 0)) - sig * sin (2 * 0)) _ π :=
    (((((hasDerivAt_id' _).const_sub 0).sin.const_mul J12).add_const (J13 * sin (0 - 0))).const_mul (-kap)).sub_const (sig * sin (2 * 0))
  rw [hder.deriv]
  norm_num

/-- When oscillator 1 and its two neighbours in the ring deviate together as set by x, the derivative of oscillator 1's phase velocity with respect to x at x = 0 is √2 kap − 2 sig. -/
theorem deriv_boundary_phase_velocity_along_two_domain_deviation (kap sig : ℝ) :
    deriv (fun x ↦ kap * (sin (x - (π + (√2 - 1) * x)) + sin (x - (-x))) - sig * sin (2 * x)) 0 = √2 * kap - 2 * sig := by
  have hder : HasDerivAt (fun x ↦ kap * (sin (x - (π + (√2 - 1) * x)) + sin (x - (-x))) - sig * sin (2 * x)) _ 0 :=
    ((((hasDerivAt_id' _).fun_sub (((hasDerivAt_id' _).const_mul (√2 - 1)).const_add π)).sin.fun_add ((hasDerivAt_id' _).fun_sub (hasDerivAt_id' _).fun_neg).sin).const_mul kap).fun_sub (((hasDerivAt_id' _).const_mul 2).sin.const_mul sig)
  rw [hder.deriv]
  simp
  ring

end LinearisedPhaseDynamicsOfPumpedCoupled
